import Mathlib

/-!
# Hydrogen crossover in an anion-exchange membrane electrolyser

In a water electrolyser at steady state, hydrogen forms in the cathode catalyst layer at the rate js/(2·fs) per membrane area and oxygen at the anode at js/(4·fs), where js is the current density and fs the Faraday constant. Dissolved hydrogen either passes into the cathode gas, at the rate ks·(Cs − cs), or diffuses through the membrane with flux Ns = ms·Cs and leaves unreacted with the anode gas. Oxygen crossover is neglected.

Cs is the dissolved hydrogen concentration in the catalyst layer, cs its saturation value, and ks the transfer coefficient from ionomer to gas. The membrane coefficient ms is ds/ls, with hydrogen diffusivity ds and membrane thickness ls. In the concentration profile, zs is the distance from the cathode face of the membrane and c0 the concentration at that face, equal to Cs; at the anode face the concentration is zero.
-/

open Real

namespace HydrogenCrossoverInAnAnionExchange

/-- For the linear concentration profile c0·(1 − zs/ls) in the membrane, Fick's law gives the hydrogen flux ds·c0/ls. -/
theorem fick_flux_of_linear_profile (zs ls ds c0 : ℝ) (hzs : 0 < zs) (hls : 0 < ls) (hds : 0 < ds) (hc0 : 0 < c0) :
    (-ds) * deriv (fun zs ↦ c0 * (1 - zs / ls)) zs = ds * c0 / ls := by
  have hder : HasDerivAt (fun zs ↦ c0 * (1 - zs / ls)) _ zs :=
    (((hasDerivAt_id' _).div_const ls).const_sub 1).const_mul c0
  rw [hder.deriv]
  ring

/-- With the stated concentration Cs in the catalyst layer, hydrogen release to the cathode gas and crossover through the membrane add up to hydrogen production. -/
theorem concentration_satisfies_hydrogen_balance (js ks ms cs fs Cs : ℝ) (hjs : 0 < js) (hks : 0 < ks) (hms : 0 < ms) (hcs : 0 < cs)
    (hfs : 0 < fs) (eCs : Cs = (js / (2 * fs) + ks * cs) / (ks + ms)) :
    ks * (Cs - cs) + ms * Cs = js / (2 * fs) := by
  subst eCs
  field_simp
  ring

/-- The molar ratio of hydrogen to oxygen in the anode gas is the sum of a term independent of current density, 2·ms/(ks + ms), and a term inversely proportional to it. -/
theorem anode_hydrogen_oxygen_ratio (js ks ms cs fs Cs Ns : ℝ) (hjs : 0 < js) (hks : 0 < ks) (hms : 0 < ms) (hcs : 0 < cs)
    (hfs : 0 < fs) (eCs : Cs = (js / (2 * fs) + ks * cs) / (ks + ms)) (eNs : Ns = ms * Cs) :
    Ns / (js / (4 * fs)) = 2 * ms / (ks + ms) * (1 + 2 * fs * ks * cs / js) := by
  subst eNs eCs
  field_simp
  ring

/-- The faradaic efficiency for hydrogen delivered to the cathode channel, 1 − 2·fs·Ns/js, equals ks/(ks + ms) times 1 − 2·fs·ms·cs/js. -/
theorem faradaic_efficiency_eq (js ks ms cs fs Cs Ns : ℝ) (hjs : 0 < js) (hks : 0 < ks) (hms : 0 < ms) (hcs : 0 < cs)
    (hfs : 0 < fs) (eCs : Cs = (js / (2 * fs) + ks * cs) / (ks + ms)) (eNs : Ns = ms * Cs) :
    1 - 2 * fs * Ns / js = ks / (ks + ms) * (1 - 2 * fs * ms * cs / js) := by
  subst eNs eCs
  field_simp
  ring

/-- The derivative of the crossover flux with respect to the transfer coefficient ks, at fixed current density, membrane coefficient and saturation concentration, is ms·(ms·cs − js/(2·fs))/(ks + ms)². -/
theorem deriv_crossover_flux_wrt_transfer_coefficient (js ks ms cs fs : ℝ) (hjs : 0 < js) (hks : 0 < ks) (hms : 0 < ms) (hcs : 0 < cs)
    (hfs : 0 < fs) :
    deriv (fun ks ↦ ms * ((js / (2 * fs) + ks * cs) / (ks + ms))) ks = ms * (ms * cs - js / (2 * fs)) / (ks + ms) ^ 2 := by
  have hder : HasDerivAt (fun ks ↦ ms * ((js / (2 * fs) + ks * cs) / (ks + ms))) _ ks :=
    ((((hasDerivAt_id' _).mul_const cs).const_add (js / (2 * fs))).fun_div ((hasDerivAt_id' _).add_const ms) (by positivity)).const_mul ms
  rw [hder.deriv]
  ring

end HydrogenCrossoverInAnAnionExchange
